import Mathlib

/-!
# Image force in Fowler–Nordheim tunnelling from a metal

Electrons tunnel from a plane, perfectly conducting metal into the conduction band of a charge-free insulator. The image force is classical, and without it the barrier is triangular. The transmission probability is exp(−G).

q is the elementary charge, Fs the magnitude of the uniform field in the insulator, ms the effective mass in its conduction band, es its permittivity and hs the reduced Planck constant ħ. ps is the barrier height as an energy, from the Fermi level to the band edge at the interface, without image force.

g = q³Fs/(4π es ps²) is the reduced field, with 0 < g < 1 for a tunnelling barrier at the Fermi level. w = 1 − g + (g/6) ln g is an interpolation formula for the factor by which the image force multiplies the exponent G of the triangular barrier. ts is the factor by which it multiplies the derivative of G with respect to ps at fixed Fs, with w used for G.
-/

open Real

namespace ImageForceInFowlerNordheimTunnelling

/-- The tunnelling exponent of the triangular barrier times the reduced field equals q²√(2ms)/(3π es hs √ps), an expression that does not contain the field Fs. -/
theorem triangular_exponent_mul_reduced_field (q Fs ms es hs ps : ℝ) (hq : 0 < q) (hFs : 0 < Fs) (hms : 0 < ms) (hes : 0 < es)
    (hhs : 0 < hs) (hps : 0 < ps) :
    4 * √(2 * ms) * (√ps) ^ 3 / (3 * hs * q * Fs) * (q ^ 3 * Fs / (4 * π * es * ps ^ 2)) = q ^ 2 * √(2 * ms) / (3 * π * es * hs * √ps) := by
  grind

/-- The factor w − (4/3) g dw/dg, which belongs to the derivative of the exponent with respect to barrier height, equals 1 + g/9 − (g/18) ln g. -/
theorem barrier_height_derivative_factor (g ts w : ℝ) (hg : 0 < g) (ets : ts = 1 + g / 9 - g * log g / 18)
    (ew : w = 1 - g + g * log g / 6) :
    w - 4 * g * deriv (fun g ↦ 1 - g + g * log g / 6) g / 3 = ts := by
  subst ew ets
  have hder : HasDerivAt (fun g ↦ 1 - g + g * log g / 6) _ g :=
    ((hasDerivAt_id' _).const_sub 1).fun_add (((hasDerivAt_id' _).fun_mul ((hasDerivAt_id' _).log (by positivity))).div_const 6)
  rw [hder.deriv]
  field_simp
  ring

/-- The factor w − g dw/dg, by which the image force multiplies the slope of the exponent against 1/Fs at fixed barrier height, equals 1 − g/6. -/
theorem inverse_field_slope_factor (g w : ℝ) (hg : 0 < g) (ew : w = 1 - g + g * log g / 6) :
    w - g * deriv (fun g ↦ 1 - g + g * log g / 6) g = 1 - g / 6 := by
  subst ew
  have hder : HasDerivAt (fun g ↦ 1 - g + g * log g / 6) _ g :=
    ((hasDerivAt_id' _).const_sub 1).fun_add (((hasDerivAt_id' _).fun_mul ((hasDerivAt_id' _).log (by positivity))).div_const 6)
  rw [hder.deriv]
  field_simp
  ring

end ImageForceInFowlerNordheimTunnelling
